import Mathlib

/-!
# Voltage sensitivities of line pitch and space in a split-cross-bridge resistor

A TiN film of uniform sheet resistance contains, in series, a fourfold symmetric cross, a straight bridge and a stretch of bridge split into two equal parallel lines. The edge loss is the same at every conducting edge. The voltages are vc across the cross, vb along the unsplit bridge and vs along one split line. With current I_c through the cross, total current I through bridge and split pair, and tap spacings L_b (bridge) and L_s (split line), the coefficients are aa = π L_b I/(I_c ln 2) and bb = π L_s I/(2 I_c ln 2). The conducting width is then aa·vc/vb for the bridge and bb·vc/vs for one split line. fP is the centre-to-centre pitch of the two lines, and fS is the space between their conducting edges.
-/

open Real

namespace VoltageSensitivitiesOfLinePitchAnd

/-- Multiply each voltage by the partial derivative of the pitch with respect to it. The squares of these three products add up to the sum of the squares of the pitch, the bridge width and the width of one split line. -/
theorem sum_sq_voltage_sensitivities_pitch (vc vb vs aa bb fP : ℝ) (hvc : 0 < vc) (hvb : 0 < vb) (hvs : 0 < vs) (haa : 0 < aa)
    (hbb : 0 < bb) (efP : fP = aa * vc / vb - bb * vc / vs) :
    (vc * deriv (fun vc ↦ aa * vc / vb - bb * vc / vs) vc) ^ 2 + (vb * deriv (fun vb ↦ aa * vc / vb - bb * vc / vs) vb) ^ 2 + (vs * deriv (fun vs ↦ aa * vc / vb - bb * vc / vs) vs) ^ 2 = fP ^ 2 + (aa * vc / vb) ^ 2 + (bb * vc / vs) ^ 2 := by
  subst efP
  have hder1 : HasDerivAt (fun vc ↦ aa * vc / vb - bb * vc / vs) _ vc :=
    (((hasDerivAt_id' _).const_mul aa).div_const vb).fun_sub (((hasDerivAt_id' _).const_mul bb).div_const vs)
  have hder2 : HasDerivAt (fun vb ↦ aa * vc / vb - bb * vc / vs) _ vb :=
    ((hasDerivAt_const _ (aa * vc)).fun_div (hasDerivAt_id' _) (by positivity)).sub_const (bb * vc / vs)
  have hder3 : HasDerivAt (fun vs ↦ aa * vc / vb - bb * vc / vs) _ vs :=
    ((hasDerivAt_const _ (bb * vc)).fun_div (hasDerivAt_id' _) (by positivity)).const_sub (aa * vc / vb)
  rw [hder1.deriv, hder2.deriv, hder3.deriv]
  field_simp
  ring

/-- Multiply each voltage by the partial derivative of the space with respect to it. The squares of these three products add up to the square of the space plus the square of the bridge width plus four times the square of the width of one split line. -/
theorem sum_sq_voltage_sensitivities_space (vc vb vs aa bb fS : ℝ) (hvc : 0 < vc) (hvb : 0 < vb) (hvs : 0 < vs) (haa : 0 < aa)
    (hbb : 0 < bb) (efS : fS = aa * vc / vb - 2 * bb * vc / vs) :
    (vc * deriv (fun vc ↦ aa * vc / vb - 2 * bb * vc / vs) vc) ^ 2 + (vb * deriv (fun vb ↦ aa * vc / vb - 2 * bb * vc / vs) vb) ^ 2 + (vs * deriv (fun vs ↦ aa * vc / vb - 2 * bb * vc / vs) vs) ^ 2 = fS ^ 2 + (aa * vc / vb) ^ 2 + 4 * (bb * vc / vs) ^ 2 := by
  subst efS
  have hder1 : HasDerivAt (fun vc ↦ aa * vc / vb - 2 * bb * vc / vs) _ vc :=
    (((hasDerivAt_id' _).const_mul aa).div_const vb).fun_sub (((hasDerivAt_id' _).const_mul (2 * bb)).div_const vs)
  have hder2 : HasDerivAt (fun vb ↦ aa * vc / vb - 2 * bb * vc / vs) _ vb :=
    ((hasDerivAt_const _ (aa * vc)).fun_div (hasDerivAt_id' _) (by positivity)).sub_const (2 * bb * vc / vs)
  have hder3 : HasDerivAt (fun vs ↦ aa * vc / vb - 2 * bb * vc / vs) _ vs :=
    ((hasDerivAt_const _ (2 * bb * vc)).fun_div (hasDerivAt_id' _) (by positivity)).const_sub (aa * vc / vb)
  rw [hder1.deriv, hder2.deriv, hder3.deriv]
  field_simp
  ring

end VoltageSensitivitiesOfLinePitchAnd
